import Mathlib

/-!
# Metal uptake per cycle in film growth by alternating pulses: sensitivity to by-product split and ligand size

A film grows steadily by alternating pulses of a precursor MLₙ, with n ligands per metal atom, and water. Adsorbed metal stays in the film, no ligand is buried, and ligands leave only as HL (methane for trimethylaluminium). A fraction f of each cycle's HL appears during the metal pulse. This pulse saturates when the surface ligands reach a ceiling cL, a number per unit area set by ligand size and independent of f. The water pulse removes all remaining ligands. The ligand balance then gives the metal uptake per cycle and unit area as cL/(n(1 − f)), the expression the theorems start from. Scaling the effective ligand radius by a factor s at the same packing geometry changes the ceiling to cL/s², where cL is the ceiling at s = 1. The function log is the natural logarithm.
-/

open Real

namespace MetalUptakePerCycleInFilm

/-- At fixed ceiling cL and ligand number n, the derivative of the logarithm of the metal uptake with respect to the split f is 1/(1 − f). -/
theorem log_uptake_deriv_wrt_split (n cL f : ℝ) (hn : 0 < n) (hcL : 0 < cL) (hf : 0 < f) (hne : n * (1 - f) ≠ 0)
    (hne1 : 1 - f ≠ 0) :
    deriv (fun f ↦ log (cL / (n * (1 - f)))) f = 1 / (1 - f) := by
  have hder : HasDerivAt (fun f ↦ log (cL / (n * (1 - f)))) _ f :=
    ((hasDerivAt_const _ cL).fun_div (((hasDerivAt_id' _).const_sub 1).const_mul n) hne).log (by positivity)
  rw [hder.deriv]
  field_simp
  ring

/-- At fixed split f and ligand number n, the derivative of the logarithm of the metal uptake cL/(s²n(1 − f)) with respect to the ligand radius scale factor s is −2 at s = 1. -/
theorem log_uptake_deriv_wrt_radius_scale_at_fixed_split (n cL f : ℝ) (hn : 0 < n) (hcL : 0 < cL) (hf : 0 < f) (hne : 1 ^ 2 * n * (1 - f) ≠ 0) :
    deriv (fun s ↦ log (cL / (s ^ 2 * n * (1 - f)))) 1 = -2 := by
  have hder : HasDerivAt (fun s ↦ log (cL / (s ^ 2 * n * (1 - f)))) _ 1 :=
    ((hasDerivAt_const _ cL).fun_div ((((hasDerivAt_id' _).fun_pow 2).mul_const n).mul_const (1 - f)) (by positivity)).log (by positivity)
  rw [hder.deriv]
  grind

end MetalUptakePerCycleInFilm
